import Mathlib

/-!
# Ripening of Ru islands on Al₂O₃: surface energy, atom current and size-distribution integrands

Immobile spherical-cap Ru islands on Al₂O₃ exchange a dilute adsorbed oxide by quasi-stationary surface diffusion and first-order perimeter attachment.

A cap has curvature radius rs, surface energy per area gs, contact-angle cosine ct, shape factor fsym, total surface energy Gsym and perimeter radius av; rho is the distance from its centre. Ds is the diffusivity, ks the attachment coefficient, and Ls = ln Λ. The areal oxide concentration is cb at distance Λ·av, ca at the perimeter, and ce in equilibrium with the island. Icur is the inward atom current.

Sizes are assumed self-similar at fixed total volume. z is the curvature radius divided by its maximum, q/(q−1) times the critical radius, with q = 3 for attachment control and q = 4 for diffusion control. g3 and g4 are the corresponding integrands −d(ln S)/dz, where S is the fraction of islands larger than z.
-/

open Real

namespace RipeningOfRuIslandsOnAl

/-- For a cap with ct > 0, the energy of the free surface plus the interface term from Young's equation equals 4π·fsym·gs·rs², with fsym = (2 − 3ct + ct³)/4. -/
theorem cap_surface_energy_eq_shape_factor_mul_sphere_energy (rs gs ct Gsym fsym : ℝ) (hrs : 0 < rs) (hgs : 0 < gs) (hct : 0 < ct)
    (eGsym : Gsym = 2 * π * rs ^ 2 * gs * (1 - ct) - π * rs ^ 2 * gs * (1 - ct ^ 2) * ct)
    (efsym : fsym = (2 - 3 * ct + ct ^ 3) / 4) :
    Gsym = 4 * π * fsym * gs * rs ^ 2 := by
  subst efsym eGsym
  ring

/-- Take the logarithmic concentration profile ca + (cb − ca)·ln(rho/av)/Ls, with ca the mean of cb and ce weighted by Ds/Ls and ks·av. At every rho > 0, the diffusion current, 2π·rho·Ds times the profile's derivative with respect to rho, equals Icur = 2π(cb − ce)/(Ls/Ds + 1/(ks·av)). -/
theorem diffusion_current_eq_series_current (Ds ks Ls av cb ce rho Icur : ℝ) (hDs : 0 < Ds) (hks : 0 < ks) (hLs : 0 < Ls)
    (hav : 0 < av) (hcb : 0 < cb) (hce : 0 < ce) (hrho : 0 < rho)
    (eIcur : Icur = 2 * π * (cb - ce) / (Ls / Ds + 1 / (ks * av))) :
    2 * π * rho * Ds * deriv (fun rho ↦ (Ds * cb / Ls + ks * av * ce) / (Ds / Ls + ks * av) + (cb - (Ds * cb / Ls + ks * av * ce) / (Ds / Ls + ks * av)) * log (rho / av) / Ls) rho = Icur := by
  subst eIcur
  have hder : HasDerivAt (fun rho ↦ (Ds * cb / Ls + ks * av * ce) / (Ds / Ls + ks * av) + (cb - (Ds * cb / Ls + ks * av * ce) / (Ds / Ls + ks * av)) * log (rho / av) / Ls) _ rho :=
    (((((hasDerivAt_id' _).div_const av).log (by positivity)).const_mul (cb - (Ds * cb / Ls + ks * av * ce) / (Ds / Ls + ks * av))).div_const Ls).const_add ((Ds * cb / Ls + ks * av * ce) / (Ds / Ls + ks * av))
  rw [hder.deriv]
  field_simp
  ring

/-- When the perimeter concentration ca is the mean of cb and ce weighted by Ds/Ls and ks·av, the attachment current 2π·av·ks·(ca − ce) equals Icur = 2π(cb − ce)/(Ls/Ds + 1/(ks·av)). -/
theorem attachment_current_eq_series_current (Ds ks Ls av cb ce Icur ca : ℝ) (hDs : 0 < Ds) (hks : 0 < ks) (hLs : 0 < Ls)
    (hav : 0 < av) (hcb : 0 < cb) (hce : 0 < ce)
    (eIcur : Icur = 2 * π * (cb - ce) / (Ls / Ds + 1 / (ks * av)))
    (eca : ca = (Ds * cb / Ls + ks * av * ce) / (Ds / Ls + ks * av)) :
    2 * π * av * ks * (ca - ce) = Icur := by
  subst eca eIcur
  field_simp
  ring

/-- The attachment-controlled integrand g3 = 3z²/((1 − z)²(z + 2)) equals 3z²/(z³ − 3z + 2), for z > 0 where the denominators are nonzero. -/
theorem attachment_integrand_expanded_denominator (z g3 : ℝ) (hz : 0 < z) (hne : (1 - z) ^ 2 * (z + 2) ≠ 0) (hne1 : z ^ 3 - 3 * z + 2 ≠ 0)
    (eg3 : g3 = 3 * z ^ 2 / ((1 - z) ^ 2 * (z + 2))) :
    g3 = 3 * z ^ 2 / (z ^ 3 - 3 * z + 2) := by
  subst eg3
  ring

/-- The diffusion-controlled integrand g4 = 3z³/((1 − z)²(z² + 2z + 3)) equals 3z³/(z⁴ − 4z + 3), for z > 0 where the denominators are nonzero. -/
theorem diffusion_integrand_expanded_denominator (z g4 : ℝ) (hz : 0 < z) (hne : (1 - z) ^ 2 * (z ^ 2 + 2 * z + 3) ≠ 0)
    (hne1 : z ^ 4 - 4 * z + 3 ≠ 0)
    (eg4 : g4 = 3 * z ^ 3 / ((1 - z) ^ 2 * (z ^ 2 + 2 * z + 3))) :
    g4 = 3 * z ^ 3 / (z ^ 4 - 4 * z + 3) := by
  subst eg4
  ring

/-- For z > 0 and z ≠ 1, the attachment-controlled integrand g3 = 3z²/((1 − z)²(z + 2)) has the partial fractions 1/(1 − z)² − 5/(3(1 − z)) + 4/(3(z + 2)). -/
theorem attachment_integrand_partial_fractions (z g3 : ℝ) (hz : 0 < z) (hne : (1 - z) ^ 2 * (z + 2) ≠ 0) (hne1 : (1 - z) ^ 2 ≠ 0)
    (hne2 : 3 * (1 - z) ≠ 0) (eg3 : g3 = 3 * z ^ 2 / ((1 - z) ^ 2 * (z + 2))) :
    g3 = 1 / (1 - z) ^ 2 - 5 / (3 * (1 - z)) + 4 / (3 * (z + 2)) := by
  subst eg3
  grind

end RipeningOfRuIslandsOnAl
